import Mathlib

/-!
# SF₆ fraction in a well-mixed chamber with alternating SF₆ and C₄F₈ feed

A silicon etch chamber is fed alternately with pure SF₆ and pure C₄F₈, in half-cycles of equal length. The gas is well mixed, the feed rate and the total number of molecules are constant, and the pump removes both species alike. Reactions are left out, so the composition changes by inflow and outflow alone.

x0 is the mole fraction of SF₆ in the chamber at the start of an SF₆ half-cycle, and t is the time since that start. r is the residence time, the number of molecules in the chamber divided by the number fed per unit time. q stands for exp(−T/(2r)), where T is the period of a full cycle, that is, both half-cycles together.
-/

open Real

namespace SfFractionInAWellMixed

/-- During the SF₆ half-cycle, the SF₆ fraction 1 − (1 − x0)·exp(−t/r) satisfies the flow balance: the residence time multiplied by the time derivative of the fraction equals 1 minus the fraction. -/
theorem sf6_fraction_satisfies_balance_during_sf6_feed (t r x0 : ℝ) (ht : 0 < t) (hr : 0 < r) (hx0 : 0 < x0) :
    r * deriv (fun t ↦ 1 - (1 - x0) * exp ((-t) / r)) t = 1 - (1 - (1 - x0) * exp ((-t) / r)) := by
  have hder : HasDerivAt (fun t ↦ 1 - (1 - x0) * exp ((-t) / r)) _ t :=
    (((hasDerivAt_id' _).fun_neg.div_const r).exp.const_mul (1 - x0)).const_sub 1
  rw [hder.deriv]
  field_simp
  ring

/-- An SF₆ half-cycle followed by a C₄F₈ half-cycle takes the SF₆ fraction from x0 to q·(1 − (1 − x0)·q). This multiplies its deviation from the periodic-state value q/(1 + q) by q². -/
theorem full_cycle_multiplies_deviation_by_q_sq (x0 q : ℝ) (hx0 : 0 < x0) (hq : 0 < q) :
    q * (1 - (1 - x0) * q) - q / (1 + q) = q ^ 2 * (x0 - q / (1 + q)) := by
  field_simp
  ring

end SfFractionInAWellMixed
